import Mathlib

/-!
# Steady adatom density on a nitride stripe between two growing windows

A flat, infinitely long silicon nitride stripe of width L separates two windows in which silicon grows. The coordinate x runs across it, with the centre at x = 0 and the edges at x = ±L/2. Adatoms arrive at a uniform rate f per unit area and time, diffuse with constant coefficient D, and leave the surface by desorption or etching with lifetime tau. L, f, tau and D are positive, and lam = √(D·tau) is the diffusion length. The windows are perfect sinks, and nuclei consume no adatoms.

The steady adatom density n per unit area obeys D·d²n/dx² − n/tau + f = 0 with n = 0 at both edges. The solution is

n(x) = f·tau·[1 − cosh(x/√(D·tau)) / cosh(L/(2√(D·tau)))].

The theorems evaluate this profile at the two edges and at the centre.
-/

open Real

namespace SteadyAdatomDensityOnANitride

/-- The adatom density profile is zero at the right window edge, x = L/2. -/
theorem density_vanishes_at_right_edge (L f tau D : ℝ) (hL : 0 < L) (hf : 0 < f) (htau : 0 < tau) (hD : 0 < D) :
    f * tau * (1 - cosh (L / 2 / √(D * tau)) / cosh (L / (2 * √(D * tau)))) = 0 := by
  field_simp
  ring

/-- The adatom density profile is zero at the left window edge, x = −L/2. -/
theorem density_vanishes_at_left_edge (L f tau D : ℝ) (hL : 0 < L) (hf : 0 < f) (htau : 0 < tau) (hD : 0 < D) :
    f * tau * (1 - cosh ((-L) / 2 / √(D * tau)) / cosh (L / (2 * √(D * tau)))) = 0 := by
  simp only [Real.sinh_eq, Real.cosh_eq, Real.tanh_eq_sinh_div_cosh]
  field_simp
  ring

/-- At the centre of the stripe, x = 0, the adatom density profile equals f·tau·[1 − 1/cosh(L/(2·lam))], where lam = √(D·tau) is the diffusion length. -/
theorem density_at_stripe_centre (L f tau D lam : ℝ) (hL : 0 < L) (hf : 0 < f) (htau : 0 < tau) (hD : 0 < D)
    (elam : lam = √(D * tau)) :
    f * tau * (1 - cosh (0 / √(D * tau)) / cosh (L / (2 * √(D * tau)))) = f * tau * (1 - 1 / cosh (L / (2 * lam))) := by
  subst elam
  norm_num

end SteadyAdatomDensityOnANitride
